import Mathlib

/-!
# The Brinkman–Dynes–Rowell conductance parabola of a trapezoidal tunnel barrier

Electrons tunnel elastically at zero temperature through a trapezoidal barrier (WKB approximation, thickness d, effective mass m) with heights φ₁, φ₂ at electrodes 1, 2. Its mean height is ph = (φ₁+φ₂)/2, its asymmetry Dq = φ₂−φ₁, and Aq = 4d√(2m)/(3ħ). The bias V is electrode 2's potential minus electrode 1's, and uu = eV.

The current density J is a constant K times the integral of N(ε,δ) over electron energies −uu/2 < ε < uu/2. Here N is the transmission integrated over in-plane kinetic energy, and δ = Dq−uu is the barrier's tilt. At ε = δ = 0, n0 = N, n2 = ½∂²N/∂δ² and nd = ∂²N/∂ε².

For small bias and asymmetry, the conductance G = dJ/dV obeys G(V)/G(0) ≈ 1−c₁·uu+c₂·uu². For large opacity s = 3·Aq·√ph/2, the coefficients c₁ = s·Dq/(24·ph²) and c₂ = s²/(32·ph²) are taken as given. The theorems assume positive variables.
-/

open Real

namespace TheBrinkmanDynesRowellConductanceParabola

/-- The third-order expression for the current, J/K = uu·n0 + uu·(Dq − uu)²·n2 + uu³·nd/24, has the derivative n0 + (Dq² − 4·Dq·uu + 3·uu²)·n2 + uu²·nd/8 with respect to uu. This is the conductance G/(eK) to second order. -/
theorem conductance_from_third_order_current (Dq uu n0 n2 nd : ℝ) (hDq : 0 < Dq) (huu : 0 < uu) (hn0 : 0 < n0) (hn2 : 0 < n2)
    (hnd : 0 < nd) :
    deriv (fun uu ↦ uu * n0 + uu * (Dq - uu) ^ 2 * n2 + uu ^ 3 * nd / 24) uu = n0 + (Dq ^ 2 - 4 * Dq * uu + 3 * uu ^ 2) * n2 + uu ^ 2 * nd / 8 := by
  have hder : HasDerivAt (fun uu ↦ uu * n0 + uu * (Dq - uu) ^ 2 * n2 + uu ^ 3 * nd / 24) _ uu :=
    (((hasDerivAt_id' _).mul_const n0).fun_add (((hasDerivAt_id' _).fun_mul (((hasDerivAt_id' _).const_sub Dq).fun_pow 2)).mul_const n2)).fun_add ((((hasDerivAt_id' _).fun_pow 3).mul_const nd).div_const 24)
  rw [hder.deriv]
  ring

/-- With the opacity s = 3·Aq·√ph/2, the opaque-barrier coefficient c₁ = s·Dq/(24·ph²) of −uu in the normalised conductance equals Aq·Dq/(16·ph^(3/2)). -/
theorem opaque_linear_coefficient_in_barrier_parameters (Aq Dq ph : ℝ) (hAq : 0 < Aq) (hDq : 0 < Dq) (hph : 0 < ph) :
    3 * Aq * √ph / 2 * Dq / (24 * ph ^ 2) = Aq * Dq / (16 * (√ph) ^ 3) := by
  grind

/-- With the opacity s = 3·Aq·√ph/2, the opaque-barrier coefficient c₂ = s²/(32·ph²) of uu² in the normalised conductance equals 9·Aq²/(128·ph). -/
theorem opaque_quadratic_coefficient_in_barrier_parameters (Aq ph : ℝ) (hAq : 0 < Aq) (hph : 0 < ph) :
    (3 * Aq * √ph / 2) ^ 2 / (32 * ph ^ 2) = 9 * Aq ^ 2 / (128 * ph) := by
  field_simp
  rw [Real.sq_sqrt (by positivity)]
  ring

/-- At the offset uu = 4·Dq/(9·Aq·√ph), the normalised conductance parabola 1 − Aq·Dq·uu/(16·ph^(3/2)) + 9·Aq²·uu²/(128·ph) takes the value 1 − Dq²/(72·ph²), which does not depend on Aq. -/
theorem conductance_parabola_value_at_offset (Aq Dq ph : ℝ) (hAq : 0 < Aq) (hDq : 0 < Dq) (hph : 0 < ph) :
    1 - Aq * Dq * (4 * Dq / (9 * Aq * √ph)) / (16 * (√ph) ^ 3) + 9 * Aq ^ 2 * (4 * Dq / (9 * Aq * √ph)) ^ 2 / (128 * ph) = 1 - Dq ^ 2 / (72 * ph ^ 2) := by
  grind

end TheBrinkmanDynesRowellConductanceParabola
